import Mathlib

/-!
# Two-stage ligand removal from a surface complex

On a model gate-oxide surface, excess water vapour at constant pressure strips a bound metal complex of its two ligands, one after the other: A → B → C. The complex has two ligands in state A, one in B and none in C. Both steps are irreversible and first order, no complex leaves the surface, and at time zero all complexes are in state A.

The rate constant of the first step is p, that of the second is q = p + d, and d > 0 is their difference. The time is t. Bs is the number of complexes in state B at time t divided by the total number of complexes, as given by the formula p/d · (exp(−p·t) − exp(−q·t)). The corresponding fraction in state A is exp(−p·t).
-/

open Real

namespace TwoStageLigandRemovalFromA

/-- At any time t > 0, the time derivative of the formula for the fraction in state B equals the rate of formation from A minus the rate of conversion to C. -/
theorem intermediate_fraction_satisfies_rate_equation (p d t q Bs : ℝ) (hp : 0 < p) (hd : 0 < d) (ht : 0 < t) (eq : q = p + d)
    (eBs : Bs = p / d * (exp ((-p) * t) - exp ((-q) * t))) :
    deriv (fun t ↦ p / d * (exp ((-p) * t) - exp ((-(p + d)) * t))) t = p * exp ((-p) * t) - q * Bs := by
  subst eBs eq
  have hder : HasDerivAt (fun t ↦ p / d * (exp ((-p) * t) - exp ((-(p + d)) * t))) _ t :=
    (((hasDerivAt_id' _).const_mul (-p)).exp.fun_sub ((hasDerivAt_id' _).const_mul (-(p + d))).exp).const_mul (p / d)
  rw [hder.deriv]
  field_simp
  ring

/-- The formula for the fraction of complexes in state B gives zero at time zero. -/
theorem intermediate_fraction_zero_at_start (p d : ℝ) (hp : 0 < p) (hd : 0 < d) :
    p / d * (exp ((-p) * 0) - exp ((-(p + d)) * 0)) = 0 := by
  ring

end TwoStageLigandRemovalFromA
